import Mathlib

/-!
# Threshold kinematics of electron–positron pair creation by a photon on a massive target

A photon strikes a target at rest and creates an electron–positron pair; the target keeps its mass. Particles are free and on their mass shells, four-momentum is conserved, and c = 1. At threshold the three final particles share one velocity. The theorems are algebraic identities of this kinematics.

ml is the rest mass of the electron (and of the positron), and Mt is that of the target. Es = 2·ml·(1 + ml/Mt) is the threshold photon energy, so the total energy at threshold is Es + Mt and the total momentum is Es. Gs = 1 + 2·ml²/(Mt·(Mt + 2·ml)) is the Lorentz factor of the common motion, whose speed is Es/(Es + Mt). For a free electron as target, Mt = ml. In the first theorem, ma and mb are the rest masses of two particles, and pa and pb are the magnitudes of their momenta.
-/

open Real

namespace ThresholdKinematicsOfElectronPositronPair

/-- For two massive particles, the product of the squared energies, (ma² + pa²)(mb² + pb²), exceeds (pa·pb + ma·mb)² by exactly (ma·pb − mb·pa)². -/
theorem squared_energy_product_difference_eq_square (pa pb ma mb : ℝ) (hpa : 0 < pa) (hpb : 0 < pb) (hma : 0 < ma) (hmb : 0 < mb) :
    (ma ^ 2 + pa ^ 2) * (mb ^ 2 + pb ^ 2) - (pa * pb + ma * mb) ^ 2 = (ma * pb - mb * pa) ^ 2 := by
  ring

/-- The squared sum of the final masses minus the squared target mass, divided by twice the target mass, equals the threshold energy Es. -/
theorem threshold_energy_from_squared_masses (ml Mt Es : ℝ) (hml : 0 < ml) (hMt : 0 < Mt) (eEs : Es = 2 * ml * (1 + ml / Mt)) :
    ((Mt + 2 * ml) ^ 2 - Mt ^ 2) / (2 * Mt) = Es := by
  subst eEs
  field_simp
  ring

/-- For a free electron at rest as target, the threshold formula gives 4·ml. -/
theorem electron_target_threshold_eq_four_masses (ml : ℝ) (hml : 0 < ml) :
    2 * ml * (1 + ml / ml) = 4 * ml := by
  field_simp
  ring

/-- At threshold, the squared total energy minus the squared total momentum equals the squared sum of the final masses, (Mt + 2·ml)². -/
theorem invariant_mass_sq_at_threshold (ml Mt Es : ℝ) (hml : 0 < ml) (hMt : 0 < Mt) (eEs : Es = 2 * ml * (1 + ml / Mt)) :
    (Es + Mt) ^ 2 - Es ^ 2 = (Mt + 2 * ml) ^ 2 := by
  subst eEs
  field_simp
  ring

/-- The total energy at threshold divided by the sum of the final masses equals the Lorentz factor Gs. -/
theorem lorentz_factor_at_threshold (ml Mt Es Gs : ℝ) (hml : 0 < ml) (hMt : 0 < Mt) (eEs : Es = 2 * ml * (1 + ml / Mt))
    (eGs : Gs = 1 + 2 * ml ^ 2 / (Mt * (Mt + 2 * ml))) :
    (Es + Mt) / (Mt + 2 * ml) = Gs := by
  subst eGs eEs
  field_simp
  ring

/-- The target's momentum at threshold, its mass times Gs times the common speed, is the fraction Mt/(Mt + 2·ml) of the photon momentum Es. -/
theorem target_momentum_at_threshold (ml Mt Es Gs : ℝ) (hml : 0 < ml) (hMt : 0 < Mt) (eEs : Es = 2 * ml * (1 + ml / Mt))
    (eGs : Gs = 1 + 2 * ml ^ 2 / (Mt * (Mt + 2 * ml))) :
    Mt * Gs * Es / (Es + Mt) = Mt * Es / (Mt + 2 * ml) := by
  subst eGs eEs
  field_simp
  ring

/-- The target's kinetic energy at threshold, Mt·(Gs − 1), equals 2·ml²/(Mt + 2·ml). -/
theorem target_kinetic_energy_at_threshold (ml Mt Gs : ℝ) (hml : 0 < ml) (hMt : 0 < Mt)
    (eGs : Gs = 1 + 2 * ml ^ 2 / (Mt * (Mt + 2 * ml))) :
    Mt * (Gs - 1) = 2 * ml ^ 2 / (Mt + 2 * ml) := by
  subst eGs
  field_simp
  ring

/-- The kinetic energy of each member of the pair at threshold, ml·(Gs − 1), equals 2·ml³/(Mt·(Mt + 2·ml)). -/
theorem pair_member_kinetic_energy_at_threshold (ml Mt Gs : ℝ) (hml : 0 < ml) (hMt : 0 < Mt)
    (eGs : Gs = 1 + 2 * ml ^ 2 / (Mt * (Mt + 2 * ml))) :
    ml * (Gs - 1) = 2 * ml ^ 3 / (Mt * (Mt + 2 * ml)) := by
  subst eGs
  ring

/-- At threshold, the kinetic energies of the target and of both members of the pair add up to Es − 2·ml, the excess of the threshold energy over the pair's rest energy. -/
theorem kinetic_energies_sum_to_threshold_excess (ml Mt Es : ℝ) (hml : 0 < ml) (hMt : 0 < Mt) (eEs : Es = 2 * ml * (1 + ml / Mt)) :
    2 * ml ^ 2 / (Mt + 2 * ml) + 4 * ml ^ 3 / (Mt * (Mt + 2 * ml)) = Es - 2 * ml := by
  subst eEs
  field_simp
  ring

/-- For a free electron as target, the common speed at threshold, threshold energy over total energy, is 4/5 of the speed of light. -/
theorem electron_target_common_speed_eq_four_fifths (ml : ℝ) (hml : 0 < ml) :
    2 * ml * (1 + ml / ml) / (2 * ml * (1 + ml / ml) + ml) = 4 / 5 := by
  field_simp
  ring

/-- For a free electron as target, the Lorentz factor at threshold is 5/3. -/
theorem electron_target_lorentz_factor_eq_five_thirds (ml : ℝ) (hml : 0 < ml) :
    1 + 2 * ml ^ 2 / (ml * (ml + 2 * ml)) = 5 / 3 := by
  field_simp
  ring

/-- For a free electron as target, the kinetic energy of each final particle at threshold is 2·ml/3. -/
theorem electron_target_kinetic_energy_eq_two_thirds_mass (ml : ℝ) (hml : 0 < ml) :
    ml * (1 + 2 * ml ^ 2 / (ml * (ml + 2 * ml)) - 1) = 2 * ml / 3 := by
  field_simp
  ring

end ThresholdKinematicsOfElectronPositronPair
